import Mathlib

/-!
# Transverse Energy and Kicks of an Ion Moving along an Atomic Row

A fast ion moves at a small angle along a row of fixed atoms with equal spacing sp. Its longitudinal kinetic energy En is constant. Each atom changes the ion's angle by a sudden kick, −sp/(2·En) times the gradient of the row potential energy averaged along the row. Between kicks the ion moves in a straight line.

For a linear force, the averaged potential energy is kf·x²/2, with force constant kf, and kap = kf·sp²/(2·En). Here x is the transverse position and u the transverse angle, both read halfway between neighbouring atoms.

For a screened repulsive row, the averaged potential energy is us·ln(1 + bs²/(x² + y²)), with energy scale us and screening length bs. Here x and y are the transverse coordinates at the atom plane, measured from the row, and sq = x² + y² is the squared distance from it.
-/

open Real

namespace TransverseEnergyAndKicksOfAn

/-- For a linear force, the transverse energy with its second-order corrections in the atomic spacing, En·u²·(1 − kap/12) + (kf·x²/2)·(1 + kap/6), equals 1 + kap/6 times the quadratic form En·u²·(1 − kap/4) + kf·x²/2, plus the remainder kap²·En·u²/24. -/
theorem corrected_transverse_energy_eq_scaled_quadratic_form_add_remainder (x u sp En kf kap : ℝ) (hsp : 0 < sp) (hEn : 0 < En) (hkf : 0 < kf)
    (ekap : kap = kf * sp ^ 2 / (2 * En)) :
    En * u ^ 2 * (1 - kap / 12) + kf * x ^ 2 / 2 * (1 + kap / 6) = (1 + kap / 6) * (En * u ^ 2 * (1 - kap / 4) + kf * x ^ 2 / 2) + kap ^ 2 * En * u ^ 2 / 24 := by
  subst ekap
  ring

/-- For the screened row, −sp/(2·En) times the x-derivative of the averaged potential energy, which is the x-component of the kick from one atom, equals sp·us·bs²·x/(En·sq·(sq + bs²)). -/
theorem screened_row_kick_x_component (x y sp En bs us sq : ℝ) (hsp : 0 < sp) (hEn : 0 < En) (hbs : 0 < bs) (hus : 0 < us)
    (hne : x ^ 2 + y ^ 2 ≠ 0) (hne1 : En * sq * (sq + bs ^ 2) ≠ 0) (esq : sq = x ^ 2 + y ^ 2) :
    (-sp) / (2 * En) * deriv (fun x ↦ us * log (1 + bs ^ 2 / (x ^ 2 + y ^ 2))) x = sp * us * bs ^ 2 * x / (En * sq * (sq + bs ^ 2)) := by
  subst esq
  have hder : HasDerivAt (fun x ↦ us * log (1 + bs ^ 2 / (x ^ 2 + y ^ 2))) _ x :=
    ((((hasDerivAt_const _ (bs ^ 2)).fun_div (((hasDerivAt_id' _).fun_pow 2).add_const (y ^ 2)) hne).const_add 1).log (by positivity)).const_mul us
  rw [hder.deriv]
  field_simp
  ring

end TransverseEnergyAndKicksOfAn
